import Mathlib

/-!
# Activation energy of current-driven hydrogen release in a harmonic ladder model

A Si–H or Si–D bond is modelled as a harmonic mode of quantum hq = ħω at inverse temperature b = 1/(k_B·T). The atom is released on reaching level NN+1. Jumps j→j+1 and j→j−1 have rates (j+1)U and jD, with U = ww(nn+ss) and D = ww(nn+1+ss). Here ww is the damping rate, nn = 1/(exp(b·hq)−1) the thermal occupation, ss the driven occupation (proportional to the current), and z the mean level.

For U ≪ D the release rate is R = (NN+1)ww(nn+ss)^(NN+1)/(nn+1+ss)^NN, and Bsym = ∂ln(R)/∂nn = ∂ln(R)/∂ss. For temperature-independent ww and ss, the apparent activation energy −∂ln(R)/∂b is hq·nn(nn+1)·Bsym. The current exponent is ss·Bsym.

For decay into three phonons, each of energy hq/3 and occupation mb, the damping rate is instead ww(1+3mb+3mb²), with ww now a constant prefactor; Ewb is this damping rate's activation energy.
-/

open Real

namespace ActivationEnergyOfCurrentDrivenHydrogen

/-- At mean level z, the upward jump rate U(z+1) minus the downward jump rate Dz equals ww(nn+ss−z), the damping rate times the difference between the occupation nn+ss and z. -/
theorem net_upward_jump_rate_eq_damping_form (nn ss ww z : ℝ) (hnn : 0 < nn) (hss : 0 < ss) (hww : 0 < ww) (hz : 0 < z) :
    ww * (nn + ss) * (z + 1) - ww * (nn + 1 + ss) * z = ww * (nn + ss - z) := by
  ring

/-- With Bsym = (NN+1)/(nn+ss) − NN/(nn+1+ss), the apparent activation energy in units of hq, nn(nn+1)·Bsym, equals the thermal fraction nn/(nn+ss) times nn + 1 + NN(nn+1)/(nn+1+ss). -/
theorem activation_energy_in_terms_of_thermal_fraction (nn ss NN Bsym : ℝ) (hnn : 0 < nn) (hss : 0 < ss) (hNN : 0 < NN)
    (eBsym : Bsym = (NN + 1) / (nn + ss) - NN / (nn + 1 + ss)) :
    nn * (nn + 1) * Bsym = nn / (nn + ss) * (nn + 1 + NN * (nn + 1) / (nn + 1 + ss)) := by
  subst eBsym
  field_simp
  ring

/-- At fixed nn and NN, the derivative of the current exponent ss[(NN+1)/(nn+ss) − NN/(nn+1+ss)] with respect to the driven occupation ss is (NN+1)nn/(nn+ss)² − NN(nn+1)/(nn+1+ss)². -/
theorem current_exponent_deriv_wrt_driven_occupation (nn ss NN : ℝ) (hnn : 0 < nn) (hss : 0 < ss) (hNN : 0 < NN) :
    deriv (fun ss ↦ ss * ((NN + 1) / (nn + ss) - NN / (nn + 1 + ss))) ss = (NN + 1) * nn / (nn + ss) ^ 2 - NN * (nn + 1) / (nn + 1 + ss) ^ 2 := by
  have hder : HasDerivAt (fun ss ↦ ss * ((NN + 1) / (nn + ss) - NN / (nn + 1 + ss))) _ ss :=
    (hasDerivAt_id' _).fun_mul (((hasDerivAt_const _ (NN + 1)).fun_div ((hasDerivAt_id' _).const_add nn) (by positivity)).fun_sub ((hasDerivAt_const _ NN).fun_div ((hasDerivAt_id' _).const_add (nn + 1)) (by positivity)))
  rw [hder.deriv]
  field_simp
  ring

/-- With phonon occupation mb = 1/(exp(b·hq/3)−1), minus the derivative of the logarithm of the three-phonon damping rate ww(1+3mb+3mb²) with respect to the inverse temperature b equals Ewb = hq·mb[1 − mb²/(1+3mb+3mb²)]. -/
theorem three_phonon_damping_activation_energy (ww hq b mb Ewb : ℝ) (hww : 0 < ww) (hhq : 0 < hq) (hb : 0 < b)
    (hne : exp (b * hq / 3) - 1 ≠ 0) (hne1 : 1 + 3 * mb + 3 * mb ^ 2 ≠ 0)
    (emb : mb = 1 / (exp (b * hq / 3) - 1))
    (eEwb : Ewb = hq * mb * (1 - mb ^ 2 / (1 + 3 * mb + 3 * mb ^ 2))) :
    -deriv (fun b ↦ log (ww * (1 + 3 * (1 / (exp (b * hq / 3) - 1)) + 3 * (1 / (exp (b * hq / 3) - 1)) ^ 2))) b = Ewb := by
  subst eEwb emb
  have hder : HasDerivAt (fun b ↦ log (ww * (1 + 3 * (1 / (exp (b * hq / 3) - 1)) + 3 * (1 / (exp (b * hq / 3) - 1)) ^ 2))) _ b :=
    ((((((hasDerivAt_const _ 1).fun_div ((((hasDerivAt_id' _).mul_const hq).div_const 3).exp.sub_const 1) hne).const_mul 3).const_add 1).fun_add ((((hasDerivAt_const _ 1).fun_div ((((hasDerivAt_id' _).mul_const hq).div_const 3).exp.sub_const 1) hne).fun_pow 2).const_mul 3)).const_mul ww).log (by positivity)
  rw [hder.deriv]
  grind

end ActivationEnergyOfCurrentDrivenHydrogen
